import Mathlib

/-!
# Mean threshold shift and gate-area scaling for Poisson-distributed charged defects

After stress, a transistor gate of area A holds a Poisson-distributed number of charged defects with mean A·x, where x is their areal density. Each defect adds a step to the threshold-voltage shift V. The steps are independent of one another and of their number, and are exponentially distributed with mean eta = hh/A, where the constant hh has the unit voltage times area. In this model the Laplace transform of the shift over an ensemble of devices, with transform variable s, is

⟨exp(−sV)⟩ = exp(−A·x·eta·s/(1 + eta·s)) = exp(−x·hh·s/(1 + hh·s/A)).

The mean shift is minus the derivative of this transform with respect to s at s = 0. A wide gate is treated as mm independent strips, each of area A, and its shift is assumed to be the arithmetic mean of theirs. This replaces s by s/mm and multiplies the exponent by mm.
-/

open Real

namespace MeanThresholdShiftAndGateArea

/-- For positive A, x and eta, minus the derivative of the Laplace transform with respect to s at s = 0 equals A·x·eta, the mean number of defects times the mean step. -/
theorem mean_shift_from_laplace_transform (eta A x : ℝ) (heta : 0 < eta) (hA : 0 < A) (hx : 0 < x) (hne : 1 + eta * 0 ≠ 0) :
    -deriv (fun s ↦ exp ((-A) * x * eta * s / (1 + eta * s))) 0 = A * x * eta := by
  have hder : HasDerivAt (fun s ↦ exp ((-A) * x * eta * s / (1 + eta * s))) _ 0 :=
    (((hasDerivAt_id' _).const_mul ((-A) * x * eta)).fun_div (((hasDerivAt_id' _).const_mul eta).const_add 1) (by positivity)).exp
  rw [hder.deriv]
  norm_num

/-- For positive s, A, x, hh and mm, mm times the Laplace exponent of a strip of area A, evaluated at s/mm, equals the Laplace exponent at s of a single gate of area mm·A with the same x and hh. -/
theorem strip_average_exponent_eq_wide_gate_exponent (s A x hh mm : ℝ) (hs : 0 < s) (hA : 0 < A) (hx : 0 < x) (hhh : 0 < hh) (hmm : 0 < mm) :
    mm * ((-x) * hh * (s / mm) / (1 + hh * (s / mm) / A)) = (-x) * hh * s / (1 + hh * s / (mm * A)) := by
  field_simp

end MeanThresholdShiftAndGateArea
